import Mathlib

/-!
# Current pulse on an SRAM node with a resistor load

A memory cell stores a high level on a node of constant capacitance cap, connected to the supply by a load resistance res. A rectangular current pulse of amplitude cur and duration dur pulls the node down. The time since the pulse began is tt, and vex is the drop of the node voltage below the supply, initially zero. The pulse and the load carry the only currents at the node, so during the pulse cap · d(vex)/d(tt) = cur − vex/res. The cell is taken to flip when the drop reaches the trip excursion vtr. The quantities cap, res, cur, dur, tt and vtr are positive.
-/

open Real

namespace CurrentPulseOnAnSramNode

/-- For the voltage drop vex = cur · res · (1 − exp(−tt/(res · cap))), the capacitor current cap · d(vex)/d(tt) and the load current vex/res add up to the pulse current cur. -/
theorem exponential_drop_satisfies_node_equation (cap tt res cur vex : ℝ) (hcap : 0 < cap) (htt : 0 < tt) (hres : 0 < res)
    (hcur : 0 < cur) (evex : vex = cur * res * (1 - exp ((-tt) / (res * cap)))) :
    cap * deriv (fun tt ↦ cur * res * (1 - exp ((-tt) / (res * cap)))) tt + vex / res = cur := by
  subst evex
  have hder : HasDerivAt (fun tt ↦ cur * res * (1 - exp ((-tt) / (res * cap)))) _ tt :=
    (((hasDerivAt_id' _).fun_neg.div_const (res * cap)).exp.const_sub 1).const_mul (cur * res)
  rw [hder.deriv]
  field_simp
  ring

/-- With the pulse amplitude vtr/(res · (1 − exp(−dur/(res · cap)))), whose denominator is assumed nonzero, the exponential expression for the voltage drop at the end of the pulse equals the trip excursion vtr. -/
theorem drop_at_pulse_end_equals_trip_excursion (cap dur vtr res : ℝ) (hcap : 0 < cap) (hdur : 0 < dur) (hvtr : 0 < vtr) (hres : 0 < res)
    (hne : res * (1 - exp ((-dur) / (res * cap))) ≠ 0) :
    vtr / (res * (1 - exp ((-dur) / (res * cap)))) * res * (1 - exp ((-dur) / (res * cap))) = vtr := by
  grind

end CurrentPulseOnAnSramNode
